import Mathlib

/-!
# Cold plate with a non-isothermal base: weighted mean and first-order temperature profile

A cold plate passes a steady heat flow Q from its base, at temperature T_b(x), to a coolant of capacity rate C_l. Properties are constant, and the base-to-coolant conductance G is spread evenly. The base is evenly heated, has insulated ends and has end-to-end conductance G_b.

In the theorems, x is the distance from the inlet divided by the plate length. n = G/C_l is the number of transfer units, giving the plate effectiveness ε_p = 1 − exp(−n), and ms = √(G/G_b). ws is the weight at x in the mean base temperature ⟨T_b⟩ = ∫₀¹ ws·T_b dx, which determines the heat transferred. v0 is the scaled slope (C_l/Q)·dT_b/dx at leading order in n. The scaled profile is (C_l/Q)(T_b − ⟨T_b⟩) at the same order. The formulas for weight, slope and profile are taken as given.
-/

open Real

namespace ColdPlateWithANonIsothermal

/-- For n > 0, the reciprocal of the plate effectiveness ε_p = 1 − exp(−n), minus one, equals 1/(exp(n) − 1). -/
theorem inverse_plate_effectiveness_minus_one (n : ℝ) (hn : 0 < n) (hne : 1 - exp (-n) ≠ 0) (hne1 : exp n - 1 ≠ 0) :
    1 / (1 - exp (-n)) - 1 = 1 / (exp n - 1) := by
  simp only [Real.exp_add, Real.exp_sub, Real.exp_neg]
  field_simp
  ring

/-- For n > 0 and x > 0, the derivative of (exp(nx) − 1)/(exp(n) − 1) with respect to x is the weight ws = n·exp(nx)/(exp(n) − 1) of the mean base temperature. -/
theorem cumulative_weight_derivative_eq_weight (x n ws : ℝ) (hx : 0 < x) (hn : 0 < n) (hne : exp n - 1 ≠ 0)
    (ews : ws = n * exp (n * x) / (exp n - 1)) :
    deriv (fun x ↦ (exp (n * x) - 1) / (exp n - 1)) x = ws := by
  subst ews
  have hder : HasDerivAt (fun x ↦ (exp (n * x) - 1) / (exp n - 1)) _ x :=
    (((hasDerivAt_id' _).const_mul n).exp.sub_const 1).div_const (exp n - 1)
  rw [hder.deriv]
  ring

/-- For ms > 0, one plus the leading-order scaled slope 1 − cosh(ms(x − 1/2))/cosh(ms/2) equals one at x = 0. That is, this slope vanishes at the inlet end. -/
theorem leading_order_slope_vanishes_at_inlet (ms : ℝ) (hms : 0 < ms) :
    1 + (1 - cosh (ms * (0 - 1 / 2)) / cosh (ms / 2)) = 1 := by
  simp only [Real.sinh_eq, Real.cosh_eq, Real.tanh_eq_sinh_div_cosh]
  field_simp
  ring

/-- For ms > 0 and x > 0, the derivative of the scaled profile x − 1/2 − sinh(ms(x − 1/2))/(ms·cosh(ms/2)) with respect to x is the leading-order scaled slope v0 = 1 − cosh(ms(x − 1/2))/cosh(ms/2). -/
theorem scaled_profile_derivative_eq_leading_order_slope (x ms v0 : ℝ) (hx : 0 < x) (hms : 0 < ms)
    (ev0 : v0 = 1 - cosh (ms * (x - 1 / 2)) / cosh (ms / 2)) :
    deriv (fun x ↦ x - 1 / 2 - sinh (ms * (x - 1 / 2)) / (ms * cosh (ms / 2))) x = v0 := by
  subst ev0
  have hder : HasDerivAt (fun x ↦ x - 1 / 2 - sinh (ms * (x - 1 / 2)) / (ms * cosh (ms / 2))) _ x :=
    ((hasDerivAt_id' _).sub_const (1 / 2)).fun_sub ((((hasDerivAt_id' _).sub_const (1 / 2)).const_mul ms).sinh.div_const (ms * cosh (ms / 2)))
  rw [hder.deriv]
  field_simp

/-- For ms > 0, the scaled profile of the base temperature takes the value 1/2 − tanh(ms/2)/ms at the outlet end, x = 1. -/
theorem scaled_profile_value_at_outlet (ms : ℝ) (hms : 0 < ms) :
    1 - 1 / 2 - sinh (ms * (1 - 1 / 2)) / (ms * cosh (ms / 2)) = 1 / 2 - tanh (ms / 2) / ms := by
  simp only [Real.sinh_eq, Real.cosh_eq, Real.tanh_eq_sinh_div_cosh]
  field_simp
  ring

end ColdPlateWithANonIsothermal
